import Mathlib

/-!
# Bond relaxation and strain energy of an impurity in a zinc-blende crystal

In a zinc-blende compound AC, an isovalent impurity I replaces one cation A. The energy is a sum over nearest-neighbour bonds, each costing half its spring constant times the square of its stretch; bond angles cost nothing. Displacements are small, the second-shell cations stay fixed, and the four anion neighbours C move radially by equal amounts.

ks is the spring constant of an A–C bond and kp that of an I–C bond. D is the natural I–C bond length minus the natural A–C bond length, taken as positive. rs is the outward displacement of the neighbours in the relaxed crystal divided by D, and equals 3·kp/(3·kp + ks).
-/

open Real

namespace BondRelaxationAndStrainEnergyOf

/-- When the four neighbours are displaced outward by D·kp/(kp + ks/3), the strain energy around the impurity I in AC is 2·ks·kp·D²/(3·kp + ks). -/
theorem strain_energy_at_relaxed_displacement (ks kp D : ℝ) (hks : 0 < ks) (hkp : 0 < kp) (hD : 0 < D) :
    2 * kp * (D * kp / (kp + ks / 3) - D) ^ 2 + 2 * ks * (D * kp / (kp + ks / 3)) ^ 2 / 3 = 2 * ks * kp * D ^ 2 / (3 * kp + ks) := by
  field_simp
  ring

/-- The strain energy of an impurity I in AC minus that of an impurity A in IC equals 4·ks·kp·(ks − kp)·D²/((3·kp + ks)·(3·ks + kp)). -/
theorem strain_energy_difference_between_dilute_ends (ks kp D : ℝ) (hks : 0 < ks) (hkp : 0 < kp) (hD : 0 < D) :
    2 * ks * kp * D ^ 2 / (3 * kp + ks) - 2 * ks * kp * D ^ 2 / (3 * ks + kp) = 4 * ks * kp * (ks - kp) * D ^ 2 / ((3 * kp + ks) * (3 * ks + kp)) := by
  field_simp
  ring

/-- The ratio of the I–C to the A–C spring constant follows from the relaxation fraction alone, as kp/ks = rs/(3·(1 − rs)). -/
theorem spring_ratio_from_relaxation_fraction (ks kp rs : ℝ) (hks : 0 < ks) (hkp : 0 < kp) (hne : 3 * (1 - rs) ≠ 0)
    (ers : rs = 3 * kp / (3 * kp + ks)) :
    rs / (3 * (1 - rs)) = kp / ks := by
  subst ers
  grind

/-- The strain energy 2·ks·kp·D²/(3·kp + ks) of the impurity I in AC can be written with the relaxation fraction as (2/3)·ks·rs·D². -/
theorem strain_energy_from_relaxation_fraction (ks kp D rs : ℝ) (hks : 0 < ks) (hkp : 0 < kp) (hD : 0 < D)
    (ers : rs = 3 * kp / (3 * kp + ks)) :
    2 * ks * rs * D ^ 2 / 3 = 2 * ks * kp * D ^ 2 / (3 * kp + ks) := by
  subst ers
  ring

end BondRelaxationAndStrainEnergyOf
